import Mathlib

/-!
# Critical nucleus: barrier, capillary length and radius

A spherical nucleus with a thin interface forms in a metastable phase. For interface tension sg and work gg gained per unit volume of new phase, the critical radius is 2·sg/gg and the work of forming the critical nucleus is 16π·sg³/(3·gg²).

The other theorems use the free-energy density f(φ) = −(aa/2)φ² + (b/4)φ⁴ with b = aa/f0² and the gradient term (Kg/2)|∇φ|². The coexisting phases are φ = ±f0, xi is their correlation length, and aa = Kg/(2·xi²). The tension of the flat interface, sigL = 2·Kg·f0²/(3·xi), is a premise. The supersaturation y sets the metastable phase at φ = −f0 + 2·f0·y. To first order in y, the work gained per unit volume is 8·aa·f0²·y.
-/

open Real

namespace CriticalNucleusBarrierCapillaryLengthAnd

/-- The derivative of the work of forming the critical nucleus with respect to the interface tension, at fixed work gained per unit volume, equals the surface area of the critical nucleus. -/
theorem deriv_nucleation_work_wrt_tension (sg gg : ℝ) (hsg : 0 < sg) (hgg : 0 < gg) :
    deriv (fun sg ↦ 16 * π * sg ^ 3 / (3 * gg ^ 2)) sg = 4 * π * (2 * sg / gg) ^ 2 := by
  have hder : HasDerivAt (fun sg ↦ 16 * π * sg ^ 3 / (3 * gg ^ 2)) _ sg :=
    (((hasDerivAt_id' _).fun_pow 3).const_mul (16 * π)).div_const (3 * gg ^ 2)
  rw [hder.deriv]
  ring

/-- The derivative of the metastable phase's chemical potential f′(φ) with respect to the supersaturation, taken at zero supersaturation, is 4·aa·f0. -/
theorem deriv_chemical_potential_at_zero_supersaturation (xi Kg f0 aa : ℝ) (hxi : 0 < xi) (hKg : 0 < Kg) (hf0 : 0 < f0)
    (eaa : aa = Kg / (2 * xi ^ 2)) :
    deriv (fun y ↦ (-(Kg / (2 * xi ^ 2))) * ((-f0) + 2 * f0 * y) + Kg / (2 * xi ^ 2) / f0 ^ 2 * ((-f0) + 2 * f0 * y) ^ 3) 0 = 4 * aa * f0 := by
  subst eaa
  have hder : HasDerivAt (fun y ↦ (-(Kg / (2 * xi ^ 2))) * ((-f0) + 2 * f0 * y) + Kg / (2 * xi ^ 2) / f0 ^ 2 * ((-f0) + 2 * f0 * y) ^ 3) _ 0 :=
    ((((hasDerivAt_id' _).const_mul (2 * f0)).const_add (-f0)).const_mul (-(Kg / (2 * xi ^ 2)))).fun_add (((((hasDerivAt_id' _).const_mul (2 * f0)).const_add (-f0)).fun_pow 3).const_mul (Kg / (2 * xi ^ 2) / f0 ^ 2))
  rw [hder.deriv]
  field_simp
  ring

/-- The capillary length, defined as sigL·xi² divided by Kg times the square of the difference 2·f0 between the phases, is one sixth of the correlation length. -/
theorem capillary_length_eq_sixth_of_correlation_length (xi Kg f0 sigL : ℝ) (hxi : 0 < xi) (hKg : 0 < Kg) (hf0 : 0 < f0)
    (esigL : sigL = 2 * Kg * f0 ^ 2 / (3 * xi)) :
    sigL * xi ^ 2 / (Kg * (2 * f0) ^ 2) = xi / 6 := by
  subst esigL
  field_simp
  ring

/-- With the first-order expression for the work gained per unit volume, the critical radius equals the correlation length divided by three times the supersaturation. -/
theorem critical_radius_eq_correlation_length_div_three_supersaturation (xi Kg f0 y aa sigL : ℝ) (hxi : 0 < xi) (hKg : 0 < Kg) (hf0 : 0 < f0) (hy : 0 < y)
    (eaa : aa = Kg / (2 * xi ^ 2)) (esigL : sigL = 2 * Kg * f0 ^ 2 / (3 * xi)) :
    2 * sigL / (8 * aa * f0 ^ 2 * y) = xi / (3 * y) := by
  subst esigL eaa
  field_simp
  ring

end CriticalNucleusBarrierCapillaryLengthAnd
